import Mathlib

/-!
# Exponential particle capture in a fibre filter

Gas flows steadily through a uniform fibre mat with face velocity U0 and carries particles with it. Particles that touch a fibre stay there, and each fibre meets gas of the local concentration.

al is the fibre volume per mat volume, df the fibre diameter, ell the fibre length per mat volume. At depth x the concentration is nx, at the inlet n0; kf is the decay coefficient in nx = n0·exp(−kf·x).

Es is the single-fibre efficiency: particles captured, divided by those carried by a gas strip of width df. The strip moves at U0/(1 − al), but at U0 in face_velocity_efficiency_coefficient.

For two fibre kinds, d1, d2 are the diameters, g1, g2 the shares of fibre length, s1, s2 the efficiencies at U0/(1 − al), and a1, a2 the parts of al. m1 and m2 are the length-weighted means of diameter and squared diameter; ebar is the efficiency weighted by length times diameter.
-/

open Real

namespace ExponentialParticleCaptureInAFibre

/-- For the exponential concentration profile, the particle flux lost per unit depth equals the capture rate of the fibres per unit mat volume. -/
theorem exponential_profile_satisfies_slab_balance (al df Es x U0 n0 ell kf nx : ℝ) (hal : 0 < al) (hdf : 0 < df) (hEs : 0 < Es)
    (hx : 0 < x) (hU0 : 0 < U0) (hn0 : 0 < n0) (hne : π * (1 - al) * df ≠ 0)
    (hne1 : 1 - al ≠ 0) (eell : ell = 4 * al / (π * df ^ 2))
    (ekf : kf = 4 * al * Es / (π * (1 - al) * df)) (enx : nx = n0 * exp ((-kf) * x)) :
    (-U0) * deriv (fun x ↦ n0 * exp ((-(4 * al * Es / (π * (1 - al) * df))) * x)) x = ell * Es * nx * df * U0 / (1 - al) := by
  subst enx ekf eell
  have hder : HasDerivAt (fun x ↦ n0 * exp ((-(4 * al * Es / (π * (1 - al) * df))) * x)) _ x :=
    ((hasDerivAt_id' _).const_mul (-(4 * al * Es / (π * (1 - al) * df)))).exp.const_mul n0
  rw [hder.deriv]
  field_simp

/-- When the single-fibre efficiency defined with the face velocity is converted to the one defined with the velocity inside the mat, the factor 1 − al cancels from the decay coefficient. -/
theorem face_velocity_efficiency_coefficient (al df Es : ℝ) (hal : 0 < al) (hdf : 0 < df) (hEs : 0 < Es) (hne : π * (1 - al) * df ≠ 0) :
    4 * al * ((1 - al) * Es) / (π * (1 - al) * df) = 4 * al * Es / (π * df) := by
  grind

/-- The decay coefficients of two fibre kinds in one mat add up to that of a single kind with diameter m2/m1 and efficiency ebar, at the same total solidity. -/
theorem two_fibre_kinds_as_one_effective_fibre (al g1 g2 d1 d2 s1 s2 m2 a1 a2 m1 ebar : ℝ) (hal : 0 < al) (hg1 : 0 < g1) (hg2 : 0 < g2)
    (hd1 : 0 < d1) (hd2 : 0 < d2) (hs1 : 0 < s1) (hs2 : 0 < s2) (hne : π * (1 - al) * d1 ≠ 0)
    (hne1 : π * (1 - al) * d2 ≠ 0) (hne2 : π * (1 - al) * (m2 / m1) ≠ 0)
    (em2 : m2 = g1 * d1 ^ 2 + g2 * d2 ^ 2) (ea1 : a1 = al * g1 * d1 ^ 2 / m2)
    (ea2 : a2 = al * g2 * d2 ^ 2 / m2) (em1 : m1 = g1 * d1 + g2 * d2)
    (eebar : ebar = (g1 * s1 * d1 + g2 * s2 * d2) / m1) :
    4 * a1 * s1 / (π * (1 - al) * d1) + 4 * a2 * s2 / (π * (1 - al) * d2) = 4 * al * ebar / (π * (1 - al) * (m2 / m1)) := by
  subst eebar em1 ea2 ea1 em2
  field_simp

end ExponentialParticleCaptureInAFibre
